import Mathlib

/-!
# Stress and thickness loss of a film crystallising on a rigid wafer

An amorphous film, bonded to a rigid wafer and initially free of stress, crystallises and densifies. The shrinkage is isotropic, and the crystallised film is homogeneous, isotropic and linearly elastic. The film is laterally uniform, keeps its lateral size and carries no traction on its free surface. Strains are taken to first order in the shrinkage.

Y is Young's modulus of the crystallised film, nu its Poisson's ratio, Gs its shear modulus and Ls its Lamé constant (λ). q is the fraction of its volume that the film would lose if detached and free of stress. del1 is the fraction of its initial thickness that the bonded film loses, counted positive. sig is the in-plane normal stress in the bonded crystallised film, equal in both directions and positive in tension. The formulas for del1 and sig in terms of q enter as hypotheses.
-/

open Real

namespace StressAndThicknessLossOfA

/-- For an isotropic elastic film, the ratio of Ls + 2·Gs/3 to Ls + 2·Gs equals (1 + nu)/(3(1 − nu)). -/
theorem moduli_ratio_eq_poisson_expression (Y nu Gs Ls : ℝ) (hY : 0 < Y) (hnu : 0 < nu) (hne : (1 + nu) * (1 - 2 * nu) ≠ 0)
    (hne1 : Ls + 2 * Gs ≠ 0) (hne2 : 3 * (1 - nu) ≠ 0) (eGs : Gs = Y / (2 * (1 + nu)))
    (eLs : Ls = Y * nu / ((1 + nu) * (1 - 2 * nu))) :
    (Ls + 2 * Gs / 3) / (Ls + 2 * Gs) = (1 + nu) / (3 * (1 - nu)) := by
  subst eLs eGs
  grind

/-- The stress-free volume shrinkage minus the fractional thickness loss of the bonded film equals 2q(1 − 2nu)/(3(1 − nu)). -/
theorem volume_shrinkage_sub_thickness_loss (q nu del1 : ℝ) (hq : 0 < q) (hnu : 0 < nu) (hne : 3 * (1 - nu) ≠ 0)
    (edel1 : del1 = q * (1 + nu) / (3 * (1 - nu))) :
    q - del1 = 2 * q * (1 - 2 * nu) / (3 * (1 - nu)) := by
  subst edel1
  grind

/-- The in-plane stress equals Young's modulus times the fractional thickness loss of the bonded film, divided by 1 + nu. -/
theorem stress_from_thickness_loss (Y q nu del1 sig : ℝ) (hY : 0 < Y) (hq : 0 < q) (hnu : 0 < nu) (hne : 3 * (1 - nu) ≠ 0)
    (edel1 : del1 = q * (1 + nu) / (3 * (1 - nu))) (esig : sig = Y * q / (3 * (1 - nu))) :
    Y * del1 / (1 + nu) = sig := by
  subst esig edel1
  field_simp

end StressAndThicknessLossOfA
